import Mathlib

/-!
# Minimal-basis H₂: sensitivity of the inferred orbital gap and Coulomb integral to the CIS(D) shift

Minimal-basis H₂ has an occupied orbital g and a virtual orbital u, with orbital gap Δ = ε_u − ε_g, Coulomb integral J = (gg|uu) and exchange integral K = (gu|gu). The CIS excitation energies are Δ − J + 2K (singlet) and Δ − J (triplet); CIS(D) raises both by K²/(2Δ).

In the theorems, dd is the singlet–triplet splitting 2K, ss is the common CIS(D) shift K²/(2Δ), mm is the mean of the four excitation energies (singlet and triplet, in CIS and CIS(D)), and gapf is the gap Δ. The quantities dd, ss and mm are assumed positive. Inverting the model gives Δ = dd²/(8·ss) and J = dd²/(8·ss) − mm + dd/2 + ss/2, which are taken as premises. Derivatives are with respect to ss, at fixed dd and mm; they are the first-order factors carrying an error in ss into Δ and J.
-/

open Real

namespace MinimalBasisHSensitivityOfThe

/-- At fixed singlet–triplet splitting, the derivative of the inferred orbital gap gapf = dd²/(8·ss) with respect to the CIS(D) shift ss is −gapf/ss. -/
theorem orbital_gap_deriv_wrt_shift (dd ss gapf : ℝ) (hdd : 0 < dd) (hss : 0 < ss) (egapf : gapf = dd ^ 2 / (8 * ss)) :
    deriv (fun ss ↦ dd ^ 2 / (8 * ss)) ss = (-gapf) / ss := by
  subst egapf
  have hder : HasDerivAt (fun ss ↦ dd ^ 2 / (8 * ss)) _ ss :=
    (hasDerivAt_const _ (dd ^ 2)).fun_div ((hasDerivAt_id' _).const_mul 8) (by positivity)
  rw [hder.deriv]
  ring

/-- At fixed singlet–triplet splitting and mean excitation energy, the derivative of the inferred Coulomb integral J = dd²/(8·ss) − mm + dd/2 + ss/2 with respect to the CIS(D) shift ss is 1/2 − gapf/ss. -/
theorem coulomb_integral_deriv_wrt_shift (dd ss mm gapf : ℝ) (hdd : 0 < dd) (hss : 0 < ss) (hmm : 0 < mm)
    (egapf : gapf = dd ^ 2 / (8 * ss)) :
    deriv (fun ss ↦ dd ^ 2 / (8 * ss) - mm + dd / 2 + ss / 2) ss = 1 / 2 - gapf / ss := by
  subst egapf
  have hder : HasDerivAt (fun ss ↦ dd ^ 2 / (8 * ss) - mm + dd / 2 + ss / 2) _ ss :=
    ((((hasDerivAt_const _ (dd ^ 2)).fun_div ((hasDerivAt_id' _).const_mul 8) (by positivity)).sub_const mm).add_const (dd / 2)).fun_add ((hasDerivAt_id' _).div_const 2)
  rw [hder.deriv]
  ring

end MinimalBasisHSensitivityOfThe
